import Mathlib

/-!
# Basis-set extrapolation of correlation energies: the cubic rule and zeta summation

Let E(M) be the correlation energy in a basis set with highest orbital angular momentum M. Two rules estimate the basis-set limit by adding to E(M) a coefficient times the last increment E(M) − E(M − 1).

The two-point cubic rule fits a constant plus a multiple of M⁻³ to both energies. Its coefficient is C₄(M) = (M − 1)³/[M³ − (M − 1)³].

Zeta summation assumes that, for singlet-coupled electron pairs, the increments E(l) − E(l − 1) are proportional to l⁻⁴ for all l ≥ M. Its coefficient is F₄(M) = M⁴[ζ(4) − (1⁻⁴ + … + M⁻⁴)], with ζ the Riemann zeta function. The large-M expansion of F₄ begins with M/3 − 1/2 + 1/(3M), which is taken as given here.

The theorems are algebraic identities in which M is a positive real number and the denominators are assumed nonzero.
-/

open Real

namespace BasisSetExtrapolationOfCorrelationEnergies

/-- The cubic-rule coefficient (M − 1)³/[M³ − (M − 1)³] equals the linear part M/3 − 2/3 plus the remainder (2M − 1)/[3(3M² − 3M + 1)]. -/
theorem cubic_rule_coefficient_polynomial_division (M : ℝ) (hM : 0 < M) (hne : M ^ 3 - (M - 1) ^ 3 ≠ 0)
    (hne1 : 3 * (3 * M ^ 2 - 3 * M + 1) ≠ 0) :
    (M - 1) ^ 3 / (M ^ 3 - (M - 1) ^ 3) = M / 3 - 2 / 3 + (2 * M - 1) / (3 * (3 * M ^ 2 - 3 * M + 1)) := by
  grind

/-- The first three terms of the expansion of the singlet zeta coefficient, M/3 − 1/2 + 1/(3M), minus the cubic-rule coefficient equal 1/6 + (M − 1)²/[3M(3M² − 3M + 1)]. -/
theorem truncated_zeta_coefficient_minus_cubic_coefficient (M : ℝ) (hM : 0 < M) (hne : M ^ 3 - (M - 1) ^ 3 ≠ 0)
    (hne1 : 3 * M * (3 * M ^ 2 - 3 * M + 1) ≠ 0) :
    M / 3 - 1 / 2 + 1 / (3 * M) - (M - 1) ^ 3 / (M ^ 3 - (M - 1) ^ 3) = 1 / 6 + (M - 1) ^ 2 / (3 * M * (3 * M ^ 2 - 3 * M + 1)) := by
  grind

end BasisSetExtrapolationOfCorrelationEnergies
